import Mathlib

/-!
# Ion-energy window for a required etch selectivity

A film and its stop layer, of equal atomic density, are etched by the same flux of ions of energy En. Their etch rates are therefore proportional to their yields (atoms removed per ion). Here w = √En, while wf and wm are the square roots of the threshold energies of film and stop layer. The yields are assumed to vanish up to threshold and to be Yf = Af·(w−wf) and Ym = Am·(w−wm) above it, with positive coefficients Af and Am.

The film must etch at least Ss times as fast as the stop layer, so the margin Yf−Ss·Ym must be nonnegative. The energy window is derived for wf < wm and Ss > Af/Am. The loss ratio is q = Ym/Yf, and p is a value of q. Wc stands for Af·Am·(wm−wf), the constant value of Am·Yf−Af·Ym above both thresholds.
-/

open Real

namespace IonEnergyWindowForARequired

/-- For Ss·Am − Af ≠ 0, the expression for the margin above both thresholds equals (Ss·Am − Af)·(w_max − w), where w_max = (Ss·Am·wm − Af·wf)/(Ss·Am − Af). -/
theorem margin_factors_about_upper_end (Af Am Ss w wf wm : ℝ) (hAf : 0 < Af) (hAm : 0 < Am) (hSs : 0 < Ss) (hw : 0 < w)
    (hwf : 0 < wf) (hwm : 0 < wm) (hne : Ss * Am - Af ≠ 0) :
    Af * (w - wf) - Ss * Am * (w - wm) = (Ss * Am - Af) * ((Ss * Am * wm - Af * wf) / (Ss * Am - Af) - w) := by
  field_simp
  ring

/-- With r = Af/Am and Ss ≠ r, the zero w_max = (Ss·Am·wm − Af·wf)/(Ss·Am − Af) of the margin expression satisfies w_max − wm = r·(wm − wf)/(Ss − r). -/
theorem upper_end_offset_from_stop_threshold (Af Am Ss wf wm : ℝ) (hAf : 0 < Af) (hAm : 0 < Am) (hSs : 0 < Ss) (hwf : 0 < wf)
    (hwm : 0 < wm) (hne : Ss * Am - Af ≠ 0) (hne1 : Ss - Af / Am ≠ 0) :
    (Ss * Am * wm - Af * wf) / (Ss * Am - Af) - wm = Af / Am * (wm - wf) / (Ss - Af / Am) := by
  field_simp
  ring

/-- The expression for the margin above both thresholds equals its value Af·(wm − wf) at the stop-layer threshold minus (Ss·Am − Af)·(w − wm). -/
theorem margin_expanded_about_stop_threshold (Af Am Ss w wf wm : ℝ) (hAf : 0 < Af) (hAm : 0 < Am) (hSs : 0 < Ss) (hw : 0 < w)
    (hwf : 0 < wf) (hwm : 0 < wm) :
    Af * (w - wf) - Ss * Am * (w - wm) = Af * (wm - wf) - (Ss * Am - Af) * (w - wm) := by
  ring

/-- Written about the film threshold, the expression for the margin above both thresholds equals −(Ss·Am − Af)·(w − wf) − Ss·Am·(wf − wm). -/
theorem margin_expanded_about_film_threshold (Af Am Ss w wf wm : ℝ) (hAf : 0 < Af) (hAm : 0 < Am) (hSs : 0 < Ss) (hw : 0 < w)
    (hwf : 0 < wf) (hwm : 0 < wm) :
    Af * (w - wf) - Ss * Am * (w - wm) = (-(Ss * Am - Af)) * (w - wf) - Ss * Am * (wf - wm) := by
  ring

/-- As a function of the ion energy, the loss ratio expression q = Am·(√En − wm)/(Af·(√En − wf)) satisfies dq/dEn = (Am − Af·q)²/(2·Af·Am·(wm − wf)·√En), provided √En ≠ wf and wm ≠ wf. -/
theorem loss_ratio_differential_equation (Af Am wf wm En : ℝ) (hAf : 0 < Af) (hAm : 0 < Am) (hwf : 0 < wf) (hwm : 0 < wm)
    (hEn : 0 < En) (hne : Af * (√En - wf) ≠ 0) (hne1 : 2 * Af * Am * (wm - wf) * √En ≠ 0)
    (hne2 : √En - wf ≠ 0) :
    deriv (fun En ↦ Am * (√En - wm) / (Af * (√En - wf))) En = (Am - Am * (√En - wm) / (√En - wf)) ^ 2 / (2 * Af * Am * (wm - wf) * √En) := by
  have hder : HasDerivAt (fun En ↦ Am * (√En - wm) / (Af * (√En - wf))) _ En :=
    ((((hasDerivAt_id' _).sqrt (by positivity)).sub_const wm).const_mul Am).fun_div ((((hasDerivAt_id' _).sqrt (by positivity)).sub_const wf).const_mul Af) hne
  rw [hder.deriv]
  grind

/-- For any positive constant Wc and Am − Af·p ≠ 0, the derivative of Wc·p/(Am·(Am − Af·p)) with respect to the loss ratio p > 0 is Wc/(Am − Af·p)². -/
theorem antiderivative_for_separated_loss_ratio_equation (Af Am p Wc : ℝ) (hAf : 0 < Af) (hAm : 0 < Am) (hp : 0 < p) (hWc : 0 < Wc)
    (hne : Am * (Am - Af * p) ≠ 0) (hne1 : (Am - Af * p) ^ 2 ≠ 0) :
    deriv (fun p ↦ Wc * p / (Am * (Am - Af * p))) p = Wc / (Am - Af * p) ^ 2 := by
  have hder : HasDerivAt (fun p ↦ Wc * p / (Am * (Am - Af * p))) _ p :=
    ((hasDerivAt_id' _).const_mul Wc).fun_div ((((hasDerivAt_id' _).const_mul Af).const_sub Am).const_mul Am) hne
  rw [hder.deriv]
  field_simp
  ring

end IonEnergyWindowForARequired
